import Mathlib

/-!
# Face conditions for a friction-heated wafer with a sinusoidal flux

A wafer of thickness t and uniform, constant thermal conductivity k is heated by friction at its polished face, z = 0, and loses heat through this face and the back face, z = t. The temperature is steady. Along the wafer, in the direction x, the friction heat per unit area is a uniform part plus q1·cos(w·x), with amplitude q1 and wavenumber w. The heat loss per unit area and per unit temperature difference is a at the polished face and b at the back face. The temperature then has a part θ(z)·cos(w·x), where z is the depth below the polished face and θ(z) = q1·(cosh(w(t − z)) + b/(k·w)·sinh(w(t − z))) / ((a + b)·cosh(w·t) + (k·w + a·b/(k·w))·sinh(w·t)).
-/

open Real

namespace FaceConditionsForAFrictionHeated

/-- For the amplitude profile θ(z), the heat flux conducted into the wafer at the polished face, −k·θ′(0), equals the friction heat less the face loss, q1 − a·θ(0). -/
theorem polished_face_heat_balance (t k w q1 a b : ℝ) (ht : 0 < t) (hk : 0 < k) (hw : 0 < w) (hq1 : 0 < q1) (ha : 0 < a)
    (hb : 0 < b) :
    (-k) * deriv (fun z ↦ q1 * (cosh (w * (t - z)) + b / (k * w) * sinh (w * (t - z))) / ((a + b) * cosh (w * t) + (k * w + a * b / (k * w)) * sinh (w * t))) 0 = q1 - a * (q1 * (cosh (w * (t - 0)) + b / (k * w) * sinh (w * (t - 0))) / ((a + b) * cosh (w * t) + (k * w + a * b / (k * w)) * sinh (w * t))) := by
  have hder : HasDerivAt (fun z ↦ q1 * (cosh (w * (t - z)) + b / (k * w) * sinh (w * (t - z))) / ((a + b) * cosh (w * t) + (k * w + a * b / (k * w)) * sinh (w * t))) _ 0 :=
    (((((hasDerivAt_id' _).const_sub t).const_mul w).cosh.fun_add ((((hasDerivAt_id' _).const_sub t).const_mul w).sinh.const_mul (b / (k * w)))).const_mul q1).div_const ((a + b) * cosh (w * t) + (k * w + a * b / (k * w)) * sinh (w * t))
  rw [hder.deriv]
  field_simp
  ring

/-- For the same profile, the heat flux conducted to the back face, −k·θ′(t), equals the loss through that face, b·θ(t). -/
theorem back_face_heat_balance (t k w q1 a b : ℝ) (ht : 0 < t) (hk : 0 < k) (hw : 0 < w) (hq1 : 0 < q1) (ha : 0 < a)
    (hb : 0 < b) :
    (-k) * deriv (fun z ↦ q1 * (cosh (w * (t - z)) + b / (k * w) * sinh (w * (t - z))) / ((a + b) * cosh (w * t) + (k * w + a * b / (k * w)) * sinh (w * t))) t = b * (q1 * (cosh (w * (t - t)) + b / (k * w) * sinh (w * (t - t))) / ((a + b) * cosh (w * t) + (k * w + a * b / (k * w)) * sinh (w * t))) := by
  have hder : HasDerivAt (fun z ↦ q1 * (cosh (w * (t - z)) + b / (k * w) * sinh (w * (t - z))) / ((a + b) * cosh (w * t) + (k * w + a * b / (k * w)) * sinh (w * t))) _ t :=
    (((((hasDerivAt_id' _).const_sub t).const_mul w).cosh.fun_add ((((hasDerivAt_id' _).const_sub t).const_mul w).sinh.const_mul (b / (k * w)))).const_mul q1).div_const ((a + b) * cosh (w * t) + (k * w + a * b / (k * w)) * sinh (w * t))
  rw [hder.deriv]
  simp only [Real.sinh_eq, Real.cosh_eq, Real.tanh_eq_sinh_div_cosh]
  field_simp
  ring

end FaceConditionsForAFrictionHeated
